import Mathlib

/-!
# Photodetachment of a negative ion in a static electric field: closed-orbit identities

Light detaches an s electron from a negative ion in a uniform static field f > 0 (atomic units). The ion acts as a point source of p waves; the detached electron, of energy E, feels only the field. The cross section is proportional to

W = (2π)^(−5/2) ∫dt (it)^(−3/2) [1/(it) − f²t²/4] exp(iΦ), Φ = Et − f²t³/24,

integrated below the real time axis. For E > 0 its zero-field value is k³/(6π²), where k = √(2|E|). For E > 0, Sc = 2k³/(3f) and Tc = 2k/f are the closed orbit's action and return time; for E < 0, Sc is the tunnelling exponent and t = −iTc a saddle point. lam is t/Tc.

In the first theorem only, f is the fine-structure constant, k the light's angular frequency and x its electric field amplitude.
-/

open Real

namespace PhotodetachmentOfANegativeIonIn

/-- With f the fine-structure constant, k the light's angular frequency and x its field amplitude, the golden-rule factor 2π(x/2)² times 8πfk equals 4π²fk·x². Here x²/(8πfk) is the photon flux and 4π²fk the prefactor of the cross section. -/
theorem golden_rule_factor_over_photon_flux (f k x : ℝ) (hf : 0 < f) (hk : 0 < k) :
    2 * π * (x / 2) ^ 2 * (8 * π * f * k) = 4 * π ^ 2 * f * k * x ^ 2 := by
  ring

/-- The zero-field value k³/(6π²) can be written as f/(4π²) times the closed-orbit action 2k³/(3f). -/
theorem zero_field_value_in_terms_of_action (f k : ℝ) (hf : 0 < f) (hk : 0 < k) :
    f * (2 * k ^ 3 / (3 * f)) / (4 * π ^ 2) = k ^ 3 / (6 * π ^ 2) := by
  field_simp
  ring

/-- Above threshold, where E = k²/2, the phase Φ = Et − f²t³/24 at the return time t = Tc equals the action Sc. -/
theorem phase_at_return_time_equals_action (f k Sc Tc : ℝ) (hf : 0 < f) (hk : 0 < k) (eSc : Sc = 2 * k ^ 3 / (3 * f))
    (eTc : Tc = 2 * k / f) :
    k ^ 2 * Tc / 2 - f ^ 2 * Tc ^ 3 / 24 = Sc := by
  subst eTc eSc
  field_simp
  ring

/-- For E = k²/2 and t = Tc·lam, the phase Φ equals Sc·(3·lam − lam³)/2. -/
theorem phase_in_scaled_time (f k lam Sc Tc : ℝ) (hf : 0 < f) (hk : 0 < k) (eSc : Sc = 2 * k ^ 3 / (3 * f))
    (eTc : Tc = 2 * k / f) :
    k ^ 2 * Tc * lam / 2 - f ^ 2 * (Tc * lam) ^ 3 / 24 = Sc * (3 * lam - lam ^ 3) / 2 := by
  subst eTc eSc
  field_simp
  ring

/-- For E = k²/2, the ratio 3Sc/(2E) equals the return time Tc. -/
theorem three_halves_action_over_energy_equals_return_time (f k Sc Tc : ℝ) (hf : 0 < f) (hk : 0 < k) (eSc : Sc = 2 * k ^ 3 / (3 * f))
    (eTc : Tc = 2 * k / f) :
    3 * Sc / (2 * (k ^ 2 / 2)) = Tc := by
  subst eTc eSc
  field_simp

/-- At the saddle point t = −iTc below threshold, the bracket 1/(it) − f²t²/4 in the integrand of W is 1/Tc + f²Tc²/4. This equals k²·(1 + 1/(3Sc)). -/
theorem bracket_at_tunnelling_saddle (f k Sc Tc : ℝ) (hf : 0 < f) (hk : 0 < k) (eSc : Sc = 2 * k ^ 3 / (3 * f))
    (eTc : Tc = 2 * k / f) :
    1 / Tc + f ^ 2 * Tc ^ 2 / 4 = k ^ 2 * (1 + 1 / (3 * Sc)) := by
  subst eTc eSc
  field_simp
  ring

end PhotodetachmentOfANegativeIonIn
